import Mathlib

/-!
# Excess tunnelling current through gap states in an Esaki diode

In a tunnel diode under forward bias vs, electrons tunnel from the n-side conduction-band edge into gap states. The elementary charge is qs, the band gap gs, and ħ is hs. The Fermi level lies us above the conduction-band edge on the n side and ws below the valence-band edge on the p side. In the first theorem e0 is the p-side Fermi energy; in the last it is the constant energy in a density of gap states proportional to exp(h/e0), where h = qs·vs − us − ws is the height of the final state above the local valence-band edge.

The tunnelling exponent S is the WKB result for a parabolic band with tunnelling mass ms and a uniform field equal to the peak field of an abrupt depleted junction. The permittivity is ps, and ns is the reduced doping, with 1/ns the sum of the reciprocal donor and acceptor dopings.
-/

open Real

namespace ExcessTunnellingCurrentThroughGapStates

/-- The p-side conduction-band edge minus the n-side conduction-band edge equals the gap plus the two Fermi-level depths minus the elementary charge times the forward bias. -/
theorem band_bending_eq_conduction_edge_difference (qs gs us ws vs e0 : ℝ) (hqs : 0 < qs) (hgs : 0 < gs) (hus : 0 < us) (hws : 0 < ws)
    (hvs : 0 < vs) (he0 : 0 < e0) :
    e0 + ws + gs - (e0 + qs * vs - us) = gs + us + ws - qs * vs := by
  ring

/-- The derivative of −S with respect to forward bias is 4√(ms·ps/ns)/(3·hs). -/
theorem deriv_neg_tunnelling_exponent_wrt_bias (qs hs ms ps ns gs us ws vs : ℝ) (hqs : 0 < qs) (hhs : 0 < hs) (hms : 0 < ms)
    (hps : 0 < ps) (hns : 0 < ns) (hgs : 0 < gs) (hus : 0 < us) (hws : 0 < ws) (hvs : 0 < vs) :
    deriv (fun vs ↦ (-4) * √(ms * ps / ns) * (gs + us + ws - qs * vs) / (3 * hs * qs)) vs = 4 * √(ms * ps / ns) / (3 * hs) := by
  have hder : HasDerivAt (fun vs ↦ (-4) * √(ms * ps / ns) * (gs + us + ws - qs * vs) / (3 * hs * qs)) _ vs :=
    ((((hasDerivAt_id' _).const_mul qs).const_sub (gs + us + ws)).const_mul ((-4) * √(ms * ps / ns))).div_const (3 * hs * qs)
  rw [hder.deriv]
  field_simp

/-- With an exponential density of gap states, the bias-dependent part of the logarithm of the current, h/e0 − S, has the derivative 4√(ms·ps/ns)/(3·hs) + qs/e0 with respect to forward bias. -/
theorem deriv_log_current_with_exponential_gap_states (qs hs ms ps ns gs us ws vs e0 : ℝ) (hqs : 0 < qs) (hhs : 0 < hs) (hms : 0 < ms)
    (hps : 0 < ps) (hns : 0 < ns) (hgs : 0 < gs) (hus : 0 < us) (hws : 0 < ws) (hvs : 0 < vs)
    (he0 : 0 < e0) :
    deriv (fun vs ↦ (qs * vs - us - ws) / e0 - 4 * √(ms * ps / ns) * (gs + us + ws - qs * vs) / (3 * hs * qs)) vs = 4 * √(ms * ps / ns) / (3 * hs) + qs / e0 := by
  have hder : HasDerivAt (fun vs ↦ (qs * vs - us - ws) / e0 - 4 * √(ms * ps / ns) * (gs + us + ws - qs * vs) / (3 * hs * qs)) _ vs :=
    (((((hasDerivAt_id' _).const_mul qs).sub_const us).sub_const ws).div_const e0).fun_sub (((((hasDerivAt_id' _).const_mul qs).const_sub (gs + us + ws)).const_mul (4 * √(ms * ps / ns))).div_const (3 * hs * qs))
  rw [hder.deriv]
  field_simp
  ring

end ExcessTunnellingCurrentThroughGapStates
